import Mathlib

/-!
# Protonated fractions of reduced and oxidised sites on an oxide surface

A site on a RuO₂ film can hold zero or one extra electron and zero or one extra proton. The sites are identical and independent, each sits at the electric potential of the solution, and the film is in equilibrium with the solution. The binding energies depend on neither electrode potential nor pH.

The symbol yy is 10^(pKa,ox − pH), the ratio of protonated to unprotonated oxidised sites. The symbol gg is exp(J/kT), where J is the energy that electron and proton gain by sharing the site, k is Boltzmann's constant and T is the temperature. For reduced sites the ratio of protonated to unprotonated is gg·yy. The protonated fraction is therefore gg·yy/(1 + gg·yy) for the reduced sites and yy/(1 + yy) for the oxidised sites.
-/

open Real

namespace ProtonatedFractionsOfReducedAndOxidised

/-- The protonated fraction of the reduced sites minus that of the oxidised sites equals (gg − 1)/(1 + gg + gg·yy + 1/yy), for positive gg and yy. -/
theorem protonated_fraction_difference_eq_single_fraction (gg yy : ℝ) (hgg : 0 < gg) (hyy : 0 < yy) :
    gg * yy / (1 + gg * yy) - yy / (1 + yy) = (gg - 1) / (1 + gg + gg * yy + 1 / yy) := by
  field_simp
  ring

/-- At yy = 1/√gg, the pH midway between the pKa values of the oxidised and the reduced sites, the single-fraction form of the difference in protonated fractions equals (√gg − 1)/(√gg + 1). -/
theorem protonated_fraction_difference_at_midpoint_ph (gg : ℝ) (hgg : 0 < gg) :
    (gg - 1) / (1 + gg + gg * (1 / √gg) + 1 / (1 / √gg)) = (√gg - 1) / (√gg + 1) := by
  grind

end ProtonatedFractionsOfReducedAndOxidised
